import Mathlib

/-!
# Oxygen-catalysed recombination of fluorine atoms: rate law and decay

Oxygen catalyses fluorine recombination through F + O₂ + M ⇌ FO₂ + M and F + FO₂ → F₂ + O₂, under mass action at constant temperature, [O₂] and collision-partner density [M]. Brackets denote number densities.

Here nF = [F] and nP = [FO₂]; nn = nF + nP is the carrier density, n0 its initial value, tt the time. The first-order coefficients ra and rb describe F capture and FO₂ dissociation; kk is the rate coefficient of F₂ formation:

d[F]/dt = −ra·nF + rb·nP − kk·nF·nP,
d[FO₂]/dt = ra·nF − rb·nP − kk·nF·nP.

With equilibrium constant K, xx = ra/rb = K[O₂]; fast equilibrium means nP = xx·nF. The bound fraction is yy = nP/nn, its equilibrium value ye = xx/(1+xx), its deviation dd = yy − ye, and the imbalance uu = 1 − 2·yy.
-/

open Real

namespace OxygenCatalysedRecombinationOfFluorineAtoms

/-- In the sum of the rate equations for F and FO₂, the capture and dissociation terms cancel, leaving the carrier loss rate 2·kk·[F][FO₂]. -/
theorem carrier_loss_rate (nF nP ra rb kk : ℝ) (hnF : 0 < nF) (hnP : 0 < nP) (hra : 0 < ra) (hrb : 0 < rb)
    (hkk : 0 < kk) :
    -((-ra) * nF + rb * nP - kk * nF * nP + (ra * nF - rb * nP - kk * nF * nP)) = 2 * kk * nF * nP := by
  ring

/-- With the equilibrium densities [F] = nn/(1 + xx) and [FO₂] = nn·xx/(1 + xx), the carrier loss rate 2·kk·[F][FO₂] equals 2·kk·nn²·xx/(1 + xx)². -/
theorem loss_rate_under_fast_equilibrium (kk nn xx : ℝ) (hkk : 0 < kk) (hnn : 0 < nn) (hxx : 0 < xx) :
    2 * kk * (nn / (1 + xx)) * (nn * xx / (1 + xx)) = 2 * kk * nn ^ 2 * xx / (1 + xx) ^ 2 := by
  field_simp

/-- At fixed carrier density, the derivative of the equilibrium loss rate with respect to the dimensionless oxygen density xx is 2·kk·nn²·(1 − xx)/(1 + xx)³. -/
theorem equilibrium_rate_derivative_in_oxygen (kk nn xx : ℝ) (hkk : 0 < kk) (hnn : 0 < nn) (hxx : 0 < xx) :
    deriv (fun xx ↦ 2 * kk * nn ^ 2 * xx / (1 + xx) ^ 2) xx = 2 * kk * nn ^ 2 * (1 - xx) / (1 + xx) ^ 3 := by
  have hder : HasDerivAt (fun xx ↦ 2 * kk * nn ^ 2 * xx / (1 + xx) ^ 2) _ xx :=
    ((hasDerivAt_id' _).const_mul (2 * kk * nn ^ 2)).fun_div (((hasDerivAt_id' _).const_add 1).fun_pow 2) (by positivity)
  rw [hder.deriv]
  field_simp
  ring

/-- The ratio 4·xx/(1 + xx)² of the equilibrium loss rate to its value at xx = 1 is unchanged when xx is replaced by 1/xx. -/
theorem rate_ratio_invariant_under_reciprocal_oxygen (xx : ℝ) (hxx : 0 < xx) :
    4 * (1 / xx) / (1 + 1 / xx) ^ 2 = 4 * xx / (1 + xx) ^ 2 := by
  field_simp
  ring

/-- At positive times, the carrier density N(tt) = n0/(1 + 2·kk·n0·tt·xx/(1 + xx)²) has the time derivative −2·kk·xx·N²/(1 + xx)², so it satisfies the equilibrium rate law. -/
theorem decay_curve_satisfies_equilibrium_rate_law (kk n0 xx tt : ℝ) (hkk : 0 < kk) (hn0 : 0 < n0) (hxx : 0 < xx) (htt : 0 < tt) :
    deriv (fun tt ↦ n0 / (1 + 2 * kk * n0 * tt * xx / (1 + xx) ^ 2)) tt = (-2) * kk * xx / (1 + xx) ^ 2 * (n0 / (1 + 2 * kk * n0 * tt * xx / (1 + xx) ^ 2)) ^ 2 := by
  have hder : HasDerivAt (fun tt ↦ n0 / (1 + 2 * kk * n0 * tt * xx / (1 + xx) ^ 2)) _ tt :=
    (hasDerivAt_const _ n0).fun_div (((((hasDerivAt_id' _).const_mul (2 * kk * n0)).mul_const xx).div_const ((1 + xx) ^ 2)).const_add 1) (by positivity)
  rw [hder.deriv]
  field_simp
  ring

/-- The free-atom density under fast equilibrium, the decaying carrier density divided by 1 + xx, equals n0/(1 + xx + 2·kk·n0·tt·xx/(1 + xx)). -/
theorem free_atom_density_during_decay (kk n0 xx tt : ℝ) (hkk : 0 < kk) (hn0 : 0 < n0) (hxx : 0 < xx) (htt : 0 < tt) :
    n0 / (1 + 2 * kk * n0 * tt * xx / (1 + xx) ^ 2) / (1 + xx) = n0 / (1 + xx + 2 * kk * n0 * tt * xx / (1 + xx)) := by
  field_simp

/-- At fixed time, the denominator n0/[F] = 1 + xx + 2·kk·n0·tt·xx/(1 + xx) of the free-atom density has the derivative 1 + 2·kk·n0·tt/(1 + xx)² with respect to xx. -/
theorem free_atom_denominator_derivative_in_oxygen (kk n0 xx tt : ℝ) (hkk : 0 < kk) (hn0 : 0 < n0) (hxx : 0 < xx) (htt : 0 < tt) :
    deriv (fun xx ↦ 1 + xx + 2 * kk * n0 * tt * xx / (1 + xx)) xx = 1 + 2 * kk * n0 * tt / (1 + xx) ^ 2 := by
  have hder : HasDerivAt (fun xx ↦ 1 + xx + 2 * kk * n0 * tt * xx / (1 + xx)) _ xx :=
    ((hasDerivAt_id' _).const_add 1).fun_add (((hasDerivAt_id' _).const_mul (2 * kk * n0 * tt)).fun_div ((hasDerivAt_id' _).const_add 1) (by positivity))
  rw [hder.deriv]
  ring

/-- Without assuming equilibrium, the carrier loss rate 2·kk·nn²·yy·(1 − yy) equals kk·nn²/2 times the factor 1 − (1 − 2·yy)², where 1 − 2·yy is the imbalance. -/
theorem loss_rate_in_terms_of_imbalance (kk nn yy : ℝ) (hkk : 0 < kk) (hnn : 0 < nn) (hyy : 0 < yy) :
    2 * kk * nn ^ 2 * yy * (1 - yy) = kk * nn ^ 2 / 2 * (1 - (1 - 2 * yy) ^ 2) := by
  ring

/-- For positive imbalance uu and bound fraction yy = (1 − uu)/2, the cubic yy·(1 − yy)·(1 − 2·yy) equals uu·(1 − uu²)/4. -/
theorem bound_fraction_cubic_in_terms_of_imbalance (uu : ℝ) (huu : 0 < uu) :
    (1 - uu) / 2 * (1 - (1 - uu) / 2) * (1 - 2 * ((1 - uu) / 2)) = uu * (1 - uu ^ 2) / 4 := by
  ring

/-- When the bound fraction exceeds its equilibrium value ye by dd, the loss rate minus the equilibrium loss rate at the same carrier density is 2·kk·nn²·dd·(1 − 2·ye − dd). -/
theorem loss_rate_deviation_from_equilibrium (kk nn ye dd : ℝ) (hkk : 0 < kk) (hnn : 0 < nn) (hye : 0 < ye) (hdd : 0 < dd) :
    2 * kk * nn ^ 2 * ((ye + dd) * (1 - ye - dd) - ye * (1 - ye)) = 2 * kk * nn ^ 2 * dd * (1 - 2 * ye - dd) := by
  ring

/-- At the equilibrium bound fraction ye = xx/(1 + xx), the imbalance 1 − 2·ye equals (1 − xx)/(1 + xx). -/
theorem equilibrium_imbalance (xx : ℝ) (hxx : 0 < xx) :
    1 - 2 * xx / (1 + xx) = (1 - xx) / (1 + xx) := by
  field_simp
  ring

/-- When the capture and dissociation coefficients both equal rb, that is at xx = 1, the rate equation for F minus that for FO₂ gives −2·rb·([F] − [FO₂]). The terms from F₂ formation cancel. -/
theorem density_difference_rate_at_equal_coefficients (nF nP rb kk : ℝ) (hnF : 0 < nF) (hnP : 0 < nP) (hrb : 0 < rb) (hkk : 0 < kk) :
    (-rb) * nF + rb * nP - kk * nF * nP - (rb * nF - rb * nP - kk * nF * nP) = (-2) * rb * (nF - nP) := by
  ring

end OxygenCatalysedRecombinationOfFluorineAtoms
